import Mathlib

/-!
# Common tangent of two Gibbs energy parabolas for a lithiated host

A host M takes up lithium at fixed temperature and pressure and can form two phases of variable composition LiₓM, where x is the moles of lithium per mole of M. The Gibbs energies of the phases per mole of M are modelled as parabolas in x, r1 + k(x − a1)²/2 and r2 + k(x − a2)²/2. Here k is their common second derivative with respect to x, a1 and a2 are the lithium contents at the two minima, and r1 and r2 are the Gibbs energies per mole of M at these minima. All five constants are taken as positive, and a1 and a2 differ.
-/

open Real

namespace CommonTangentOfTwoGibbsEnergy

/-- At the lithium content x = a1 + (r2 − r1)/(k(a2 − a1)), the Gibbs energy curve of the first phase has the slope (r2 − r1)/(a2 − a1). -/
theorem first_gibbs_curve_slope_at_contact_point (k a1 a2 r1 r2 : ℝ) (hk : 0 < k) (ha1 : 0 < a1) (ha2 : 0 < a2) (hr1 : 0 < r1)
    (hr2 : 0 < r2) (hne : k * (a2 - a1) ≠ 0) (hne1 : a2 - a1 ≠ 0) :
    deriv (fun x ↦ r1 + k * (x - a1) ^ 2 / 2) (a1 + (r2 - r1) / (k * (a2 - a1))) = (r2 - r1) / (a2 - a1) := by
  have hder : HasDerivAt (fun x ↦ r1 + k * (x - a1) ^ 2 / 2) _ (a1 + (r2 - r1) / (k * (a2 - a1))) :=
    (((((hasDerivAt_id' _).sub_const a1).fun_pow 2).const_mul k).div_const 2).const_add r1
  rw [hder.deriv]
  grind

/-- Take the point on each Gibbs energy curve whose lithium content exceeds that of the curve's minimum by the signed amount (r2 − r1)/(k(a2 − a1)). The lines of slope (r2 − r1)/(a2 − a1) through these two points have the same intercept at x = 0. -/
theorem equal_intercepts_of_lines_through_contact_points (k a1 a2 r1 r2 : ℝ) (hk : 0 < k) (ha1 : 0 < a1) (ha2 : 0 < a2) (hr1 : 0 < r1)
    (hr2 : 0 < r2) (hne : k * (a2 - a1) ≠ 0) (hne1 : a2 - a1 ≠ 0) :
    r1 + k * (a1 + (r2 - r1) / (k * (a2 - a1)) - a1) ^ 2 / 2 - (a1 + (r2 - r1) / (k * (a2 - a1))) * (r2 - r1) / (a2 - a1) = r2 + k * (a2 + (r2 - r1) / (k * (a2 - a1)) - a2) ^ 2 / 2 - (a2 + (r2 - r1) / (k * (a2 - a1))) * (r2 - r1) / (a2 - a1) := by
  field_simp
  ring

end CommonTangentOfTwoGibbsEnergy
